import Mathlib

/-!
# Elastic energy of coalescing GaN islands with sequential gap closing

Square GaN islands (hexagonal, c axis along z) stretch to close the gaps between them. Strain is uniform and shear-free, elasticity is linear, and the top face is stress-free. k11, k12, k13, k33 are the stiffness constants C11, C12, C13, C33; ex, ey, ez are the normal strains; e is the common in-plane strain after closing. The elastic energy density is

W = k11(ex²+ey²)/2 + k12·ex·ey + k13(ex+ey)ez + k33·ez²/2.

Define ez0 = −k13(ex+ey)/k33, the in-plane stiffness a = k11−k13²/k33, and the in-plane Poisson ratio v = (k12−k13²/k33)/a. Closing the x gaps first and the y gaps afterwards costs, per volume, w₁ = M(1−v)e²/2 and w₂ = M(1+v)e²/2, where M = a(1+v) is the biaxial modulus. lam is the fraction of the first closing's surplus (released surface energy minus cost) lost as heat. All theorem variables except ez0 are assumed positive.
-/

open Real

namespace ElasticEnergyOfCoalescingGanIslands

/-- The derivative of the elastic energy density W with respect to the vertical strain ez, which is the normal stress along z, equals k33·(ez − ez0). -/
theorem energy_density_deriv_vertical_strain (k11 k12 k13 k33 ex ey ez ez0 : ℝ) (hk11 : 0 < k11) (hk12 : 0 < k12) (hk13 : 0 < k13)
    (hk33 : 0 < k33) (hex : 0 < ex) (hey : 0 < ey) (hez : 0 < ez)
    (eez0 : ez0 = (-k13) * (ex + ey) / k33) :
    deriv (fun ez ↦ k11 * (ex ^ 2 + ey ^ 2) / 2 + k12 * ex * ey + k13 * (ex + ey) * ez + k33 * ez ^ 2 / 2) ez = k33 * (ez - ez0) := by
  subst eez0
  have hder : HasDerivAt (fun ez ↦ k11 * (ex ^ 2 + ey ^ 2) / 2 + k12 * ex * ey + k13 * (ex + ey) * ez + k33 * ez ^ 2 / 2) _ ez :=
    (((hasDerivAt_id' _).const_mul (k13 * (ex + ey))).const_add (k11 * (ex ^ 2 + ey ^ 2) / 2 + k12 * ex * ey)).fun_add ((((hasDerivAt_id' _).fun_pow 2).const_mul k33).div_const 2)
  rw [hder.deriv]
  field_simp
  ring

/-- At ez = ez0 the elastic energy density takes the in-plane form A(ex² + ey²)/2 + B·ex·ey, with A = k11 − k13²/k33 and B = k12 − k13²/k33. -/
theorem energy_density_at_relaxed_vertical_strain (k11 k12 k13 k33 ex ey ez0 : ℝ) (hk11 : 0 < k11) (hk12 : 0 < k12) (hk13 : 0 < k13)
    (hk33 : 0 < k33) (hex : 0 < ex) (hey : 0 < ey) (eez0 : ez0 = (-k13) * (ex + ey) / k33) :
    k11 * (ex ^ 2 + ey ^ 2) / 2 + k12 * ex * ey + k13 * (ex + ey) * ez0 + k33 * ez0 ^ 2 / 2 = (k11 - k13 ^ 2 / k33) * (ex ^ 2 + ey ^ 2) / 2 + (k12 - k13 ^ 2 / k33) * ex * ey := by
  subst eez0
  field_simp
  ring

/-- The derivative of the in-plane energy density a(ex² + ey²)/2 + a·v·ex·ey with respect to ey, which is the stress along y, equals a(ey + v·ex). -/
theorem in_plane_energy_deriv_eq_stress_y (ex ey a v : ℝ) (hex : 0 < ex) (hey : 0 < ey) (ha : 0 < a) (hv : 0 < v) :
    deriv (fun ey ↦ a * (ex ^ 2 + ey ^ 2) / 2 + a * v * ex * ey) ey = a * (ey + v * ex) := by
  have hder : HasDerivAt (fun ey ↦ a * (ex ^ 2 + ey ^ 2) / 2 + a * v * ex * ey) _ ey :=
    (((((hasDerivAt_id' _).fun_pow 2).const_add (ex ^ 2)).const_mul a).div_const 2).fun_add ((hasDerivAt_id' _).const_mul (a * v * ex))
  rw [hder.deriv]
  ring

/-- When both in-plane strains equal e, the in-plane energy density is a(1 + v)e², the biaxial modulus times the squared strain. -/
theorem equibiaxial_energy_density (e a v : ℝ) (he : 0 < e) (ha : 0 < a) (hv : 0 < v) :
    a * (e ^ 2 + e ^ 2) / 2 + a * v * e * e = a * (1 + v) * e ^ 2 := by
  ring

/-- The coefficient 1 + v + (1 − lam)(1 − v), which multiplies Me²/2 in the weighted closing cost w₂ + (1 − lam)w₁, equals 2 − lam(1 − v). -/
theorem weighted_closing_cost_coefficient (v lam : ℝ) (hv : 0 < v) (hlam : 0 < lam) :
    1 + v + (1 - lam) * (1 - v) = 2 - lam * (1 - v) := by
  ring

end ElasticEnergyOfCoalescingGanIslands
